import Mathlib

/-!
# Slope of the resonance condition for a dielectric sphere

A homogeneous, nonmagnetic, lossless sphere of radius R and real refractive index n > 1 lies in vacuum. Its modes have angular order l ≥ 1, and La = l(l + 1). The size parameter is x = ωR/c, taken at the real resonance position.

Let D be the logarithmic derivative of the inner radial function with respect to its argument nx, and K that of the outgoing outer function with respect to x. Resonance requires G = P·D − K to vanish, with P = n for TE modes (no radial electric field) and P = 1/n for TM modes (no radial magnetic field). L is the absolute value of the real part of K. The radial equations give D′ = La/(nx)² − 1 − D² and K′ = La/x² − 1 − K². In the slope dG/dx, the small imaginary part of K is neglected, so that K² = L² and D² = L²/P².
-/

open Real

namespace SlopeOfTheResonanceConditionFor

/-- For TE modes, the expression for the slope dG/dx at resonance simplifies to −(n² − 1), independent of La, x and L. -/
theorem te_resonance_slope_eq (n x La L : ℝ) (hn : 0 < n) (hx : 0 < x) (hLa : 0 < La) (hL : 0 < L) :
    n ^ 2 * (La / (n * x) ^ 2 - 1 - L ^ 2 / n ^ 2) - (La / x ^ 2 - 1 - L ^ 2) = -(n ^ 2 - 1) := by
  field_simp
  ring

/-- For TM modes, the expression for the slope dG/dx at resonance equals −(n² − 1) times the factor La/(nx)² + L². -/
theorem tm_resonance_slope_eq (n x La L : ℝ) (hn : 0 < n) (hx : 0 < x) (hLa : 0 < La) (hL : 0 < L) :
    La / (n * x) ^ 2 - 1 - n ^ 2 * L ^ 2 - (La / x ^ 2 - 1 - L ^ 2) = (-(n ^ 2 - 1)) * (La / (n * x) ^ 2 + L ^ 2) := by
  field_simp
  ring

end SlopeOfTheResonanceConditionFor
